import Mathlib

/-!
# Algebraic steps for the ion-sphere energy and the Lieb–Narnhofer bound

Classical point ions of charge Zs·e lie in a rigid, uniform, neutralising background of charge density −e·nₑ. Zs is the charge number and a the radius of the background sphere that neutralises one ion, so nₑ = 3Zs/(4πa³). To bound the Coulomb energy from below, each ion is smeared into a uniform ball of radius b. The distance from the ion's centre is r, and κ = e²/(4πε₀).

The following are taken as given. In units of Zs·e/(4πε₀), a point ion has potential 1/r, and its ball has potential (3b² − r²)/(2b³) for r ≤ b. Their difference integrates over the ball to 2πb²/5. In the same units, the radial field inside a neutralising sphere with a central ion is 1/r² − r/a³. The ball's self-energy is 3Zs²κ/(5b). The energy per ion is at least −Zs²κ[3/(5b) + 3b²/(10a³)]. All variables are positive.
-/

open Real

namespace AlgebraicStepsForTheIonSphere

/-- The squared field inside the ion sphere, (1/r² − r/a³)², minus the squared field 1/r⁴ of the point ion alone, equals −2r/a³ + r⁴/a⁶ when multiplied by the radial weight r². -/
theorem ion_sphere_squared_field_minus_point_ion_term (r a : ℝ) (hr : 0 < r) (ha : 0 < a) :
    ((1 / r ^ 2 - r / a ^ 3) ^ 2 - 1 / r ^ 4) * r ^ 2 = (-2) * r / a ^ 3 + r ^ 4 / a ^ 6 := by
  field_simp
  ring

/-- The point-ion potential 1/r minus the expression (3b² − r²)/(2b³) for the potential inside a uniform ball factorises as (b − r)²(2b + r)/(2b³r). -/
theorem point_minus_ball_potential_factorisation (r b : ℝ) (hr : 0 < r) (hb : 0 < b) :
    1 / r - (3 * b ^ 2 - r ^ 2) / (2 * b ^ 3) = (b - r) ^ 2 * (2 * b + r) / (2 * b ^ 3 * r) := by
  field_simp
  ring

/-- The product of the charge number Zs, the background density 3Zs/(4πa³) and the integrated potential difference 2πb²/5 equals 3Zs²b²/(10a³). -/
theorem background_smearing_term_in_ion_sphere_radius (a b Zs : ℝ) (ha : 0 < a) (hb : 0 < b) (hZs : 0 < Zs) :
    Zs * (3 * Zs / (4 * π * a ^ 3)) * 2 * π * b ^ 2 / 5 = Zs ^ 2 * 3 * b ^ 2 / (10 * a ^ 3) := by
  field_simp
  ring

/-- When the smearing radius b equals the ion-sphere radius a, the self-energy term 3/(5b) and the background term 3b²/(10a³) in the energy bound add up to 9/(10a). -/
theorem bound_bracket_at_ion_sphere_radius (a : ℝ) (ha : 0 < a) :
    3 / (5 * a) + 3 * a ^ 2 / (10 * a ^ 3) = 9 / (10 * a) := by
  field_simp
  ring

end AlgebraicStepsForTheIonSphere
